import Mathlib

/-!
# Mixed group-V incorporation in a III–V alloy

A III–V alloy grows steadily with two group-V species, A and B. Growth is group-III limited, and the total group-V supply exceeds the group-III incorporation rate. Atoms from a surface reservoir fill vacant group-V sites at a rate proportional to the vacancy density and their own density. They desorb at first order, with no other loss. The rate coefficients do not depend on composition.

x is the fraction of group-V sites holding A. a and b are the usable atomic fluxes of A and B, each divided by the group-III incorporation rate. r is the ratio of incorporation to desorption coefficient for A, divided by the same ratio for B. x0 is the A fraction in the limit of large excess of both species.

The steady state obeys x/(1 − x) = r(a − x)/(b − 1 + x). Cross-multiplied, this sets the incorporation polynomial x(b − 1 + x) − r(1 − x)(a − x) to zero.
-/

open Real

namespace MixedGroupVIncorporationInA

/-- The incorporation polynomial, expanded in powers of the A fraction x, has quadratic coefficient 1 − r, linear coefficient b − 1 + r(1 + a) and constant term −ra. -/
theorem incorporation_polynomial_expanded (x a b r : ℝ) (hx : 0 < x) (ha : 0 < a) (hb : 0 < b) (hr : 0 < r) :
    x * (b - 1 + x) - r * (1 - x) * (a - x) = (1 - r) * x ^ 2 + (b - 1 + r * (1 + a)) * x - r * a := by
  ring

/-- At the large-excess A fraction x0 = ra/(ra + b), the incorporation polynomial equals (r − 1)x0(1 − x0). -/
theorem incorporation_polynomial_at_large_excess_fraction (a b r x0 : ℝ) (ha : 0 < a) (hb : 0 < b) (hr : 0 < r) (ex0 : x0 = r * a / (r * a + b)) :
    x0 * (b - 1 + x0) - r * (1 - x0) * (a - x0) = (r - 1) * x0 * (1 - x0) := by
  subst ex0
  field_simp
  ring

end MixedGroupVIncorporationInA
